import Mathlib

/-!
# Shot noise in four-bucket thermoreflectance

A camera pixel views a surface whose temperature oscillates sinusoidally with period T0. Illumination is constant and reflectance is linear in temperature. Photoelectrons form a Poisson process with rate S0·[1 + X·cos(2πt/T0) − Y·sin(2πt/T0)], where S0 is the mean rate and X and Y are the quadratures of the relative modulation, both taken positive. Four gapless exposures, each T0/4 long and starting at t = 0, give the counts n₁ to n₄. The probabilities that a detected photoelectron falls in exposure 1, 2, 3 or 4 are g1, g2, g3 and g4.

The estimates of X and Y are π/2 times n₁ − n₂ − n₃ + n₄ and −n₁ − n₂ + n₃ + n₄, divided by the total count, either expected or actually detected. The squared amplitude estimate is the sum of their squares.
-/

open Real

namespace ShotNoiseInFourBucketThermoreflectance

/-- For one period and normalisation by the expected total count S0·T0, adding the Poisson variances of the four exposures gives each quadrature estimate the variance π²/(4·S0·T0). -/
theorem quadrature_variance_with_expected_total (S0 T0 X Y g1 g2 g3 g4 : ℝ) (hS0 : 0 < S0) (hT0 : 0 < T0) (hX : 0 < X) (hY : 0 < Y)
    (eg1 : g1 = 1 / 4 + (X - Y) / (2 * π)) (eg2 : g2 = 1 / 4 - (X + Y) / (2 * π))
    (eg3 : g3 = 1 / 4 - (X - Y) / (2 * π)) (eg4 : g4 = 1 / 4 + (X + Y) / (2 * π)) :
    (π / (2 * S0 * T0)) ^ 2 * S0 * T0 * (g1 + g2 + g3 + g4) = π ^ 2 / (4 * S0 * T0) := by
  subst eg4 eg3 eg2 eg1
  field_simp
  ring

/-- For a record of exactly two detected photoelectrons, normalised by that count, the mean of the squared amplitude estimate is the true value X² + Y² plus (π²/2 − X² − Y²)/2. -/
theorem mean_squared_amplitude_estimate_two_photoelectrons (X Y g1 g2 g3 g4 : ℝ) (hX : 0 < X) (hY : 0 < Y) (eg1 : g1 = 1 / 4 + (X - Y) / (2 * π))
    (eg2 : g2 = 1 / 4 - (X + Y) / (2 * π)) (eg3 : g3 = 1 / 4 - (X - Y) / (2 * π))
    (eg4 : g4 = 1 / 4 + (X + Y) / (2 * π)) :
    π ^ 2 / 8 * (4 * (g1 ^ 2 + g2 ^ 2 + g3 ^ 2 + g4 ^ 2) + 4 * (g1 + g3) * (g2 + g4)) = X ^ 2 + Y ^ 2 + (π ^ 2 / 2 - X ^ 2 - Y ^ 2) / 2 := by
  subst eg4 eg3 eg2 eg1
  field_simp
  ring

end ShotNoiseInFourBucketThermoreflectance
